import Mathlib

/-!
# Random scission and crosslinking of polymer chains: the arm equation, loops and yields

Linear polymer chains with the most probable distribution (number average Mn0) absorb a uniform dose D. Scissions and crosslinked sites fall independently and uniformly; sites pair randomly in an infinite sample of constant mass. ys and yx are the constant yields of scissions and crosslinks. Per unit molar mass of chain, a = 1/Mn0+ys·D is the density of breaks and k = 2·yx·D that of crosslinked sites. An arm is everything reached from a random point in one direction. U is the mean of exp(−pU·M) over arm molar masses M, with pU the Laplace variable. Beyond the gel point, the amount of loops per unit mass is (k/2)(1−2U+2U³−U⁴), with U taken at pU → 0. Below it, the reciprocal number and weight averages 1/Mn and 1/Mw have slopes ys−yx and ys/2−2·yx against D.
-/

open Real

namespace RandomScissionAndCrosslinkingOfPolymer

/-- For positive a, k and U, if pU = a/U + kU² − a − k and a + k + pU is nonzero, then U satisfies the arm equation U = (a + kU³)/(a + k + pU). -/
theorem laplace_variable_formula_satisfies_arm_equation (a k U pU : ℝ) (ha : 0 < a) (hk : 0 < k) (hU : 0 < U) (hne : a + k + pU ≠ 0)
    (epU : pU = a / U + k * U ^ 2 - a - k) :
    (a + k * U ^ 3) / (a + k + pU) = U := by
  subst epU
  grind

/-- For positive a, k and U, the Laplace variable pU = a/U + kU² − a − k factors as (1 − U)(a − kU − kU²)/U. -/
theorem laplace_variable_factorization (a k U pU : ℝ) (ha : 0 < a) (hk : 0 < k) (hU : 0 < U)
    (epU : pU = a / U + k * U ^ 2 - a - k) :
    pU = (1 - U) * (a - k * U - k * U ^ 2) / U := by
  subst epU
  field_simp
  ring

/-- For positive a, k and U, the derivative of the Laplace variable a/U + kU² − a − k with respect to U, at fixed a and k, is −(a − 2kU³)/U². -/
theorem deriv_laplace_variable_wrt_arm_transform (a k U : ℝ) (ha : 0 < a) (hk : 0 < k) (hU : 0 < U) :
    deriv (fun U ↦ a / U + k * U ^ 2 - a - k) U = (-(a - 2 * k * U ^ 3)) / U ^ 2 := by
  have hder : HasDerivAt (fun U ↦ a / U + k * U ^ 2 - a - k) _ U :=
    ((((hasDerivAt_const _ a).fun_div (hasDerivAt_id' _) (by positivity)).fun_add (((hasDerivAt_id' _).fun_pow 2).const_mul k)).sub_const a).sub_const k
  rw [hder.deriv]
  field_simp
  ring

/-- For positive U, the polynomial 1 − 2U + 2U³ − U⁴ in the amount of loops beyond the gel point equals (1 − U)³(1 + U). -/
theorem loop_polynomial_factorization (U : ℝ) (hU : 0 < U) :
    1 - 2 * U + 2 * U ^ 3 - U ^ 4 = (1 - U) ^ 3 * (1 + U) := by
  ring

/-- With σn = ys − yx and σw = ys/2 − 2·yx, the slopes of 1/Mn and 1/Mw against dose, the combination (4σn − 2σw)/3 equals the scission yield ys. -/
theorem scission_yield_from_dose_slopes (ys yx : ℝ) (hys : 0 < ys) (hyx : 0 < yx) :
    (4 * (ys - yx) - 2 * (ys / 2 - 2 * yx)) / 3 = ys := by
  ring

/-- With σn = ys − yx and σw = ys/2 − 2·yx, the slopes of 1/Mn and 1/Mw against dose, the combination (σn − 2σw)/3 equals the crosslink yield yx. -/
theorem crosslink_yield_from_dose_slopes (ys yx : ℝ) (hys : 0 < ys) (hyx : 0 < yx) :
    (ys - yx - 2 * (ys / 2 - 2 * yx)) / 3 = yx := by
  ring

end RandomScissionAndCrosslinkingOfPolymer
